import Mathlib

/-!
# Growth of an intermetallic layer under electromigration at anode and cathode

A compound AₚB_q (thickness hh, formula-unit volume Om, Gibbs energy G released per formula unit) grows in local equilibrium between a pure A pad and pure B solder. Chemical potentials, measured from the pure metals, are linear in x, the distance from the pad. Each flux J is density (p/Om, q/Om) times diffusivity (DA, DB) times total force, over thermal energy kT. Current adds forces −zA·f, −zB·f at the anode, reversed at the cathode; zA, zB are electron-wind charge numbers, and f = eρj is elementary charge times resistivity times current-density magnitude. The solder and pad interfaces move through the lattice at Om·J_A/p and Om·J_B/q. For zB·DB > zA·DA, the cathode thickness is stationary at h* = G(DA/p+DB/q)/(f(zB·DB−zA·DA)). y and w are hh/h* at anode and cathode. Starting from zero thickness, the growth exponent d(ln hh)/d(ln t) is an integral over xi from 0 to 1.
-/

open Real

namespace GrowthOfAnIntermetallicLayerUnder

/-- The linear profiles μ_A = −G·x/(p·hh) and μ_B = −G(1 − x/hh)/q satisfy p·μ_A + q·μ_B = −G. -/
theorem linear_potentials_sum_to_formation_gibbs_energy (x hh G p q : ℝ) (hx : 0 < x) (hhh : 0 < hh) (hG : 0 < G) (hp : 0 < p) (hq : 0 < q) :
    p * ((-G) * x / (p * hh)) + q * ((-G) * (1 - x / hh) / q) = -G := by
  field_simp
  ring

/-- At the anode, the growth rate Om(J_A/p − J_B/q) computed from the linear chemical potentials equals the diffusion term (DA/p + DB/q)·G/(kT·hh) plus the drift velocity (zB·DB − zA·DA)·f/kT. -/
theorem anode_growth_rate_is_diffusion_plus_drift (x hh G f kT Om DA DB zA zB p q : ℝ) (hx : 0 < x) (hhh : 0 < hh) (hG : 0 < G)
    (hf : 0 < f) (hkT : 0 < kT) (hOm : 0 < Om) (hDA : 0 < DA) (hDB : 0 < DB) (hzA : 0 < zA)
    (hzB : 0 < zB) (hp : 0 < p) (hq : 0 < q) :
    Om * (p * DA / (Om * kT) * ((-deriv (fun x ↦ (-G) * x / (p * hh)) x) - zA * f) / p - q * DB / (Om * kT) * ((-deriv (fun x ↦ (-G) * (1 - x / hh) / q) x) - zB * f) / q) = (DA / p + DB / q) * G / (kT * hh) + (zB * DB - zA * DA) * f / kT := by
  have hder1 : HasDerivAt (fun x ↦ (-G) * x / (p * hh)) _ x :=
    ((hasDerivAt_id' _).const_mul (-G)).div_const (p * hh)
  have hder2 : HasDerivAt (fun x ↦ (-G) * (1 - x / hh) / q) _ x :=
    ((((hasDerivAt_id' _).div_const hh).const_sub 1).const_mul (-G)).div_const q
  rw [hder1.deriv, hder2.deriv]
  field_simp
  ring

/-- At the cathode, the growth rate Om(J_A/p − J_B/q) computed from the linear chemical potentials equals the diffusion term (DA/p + DB/q)·G/(kT·hh) minus the drift velocity (zB·DB − zA·DA)·f/kT. -/
theorem cathode_growth_rate_is_diffusion_minus_drift (x hh G f kT Om DA DB zA zB p q : ℝ) (hx : 0 < x) (hhh : 0 < hh) (hG : 0 < G)
    (hf : 0 < f) (hkT : 0 < kT) (hOm : 0 < Om) (hDA : 0 < DA) (hDB : 0 < DB) (hzA : 0 < zA)
    (hzB : 0 < zB) (hp : 0 < p) (hq : 0 < q) :
    Om * (p * DA / (Om * kT) * ((-deriv (fun x ↦ (-G) * x / (p * hh)) x) + zA * f) / p - q * DB / (Om * kT) * ((-deriv (fun x ↦ (-G) * (1 - x / hh) / q) x) + zB * f) / q) = (DA / p + DB / q) * G / (kT * hh) - (zB * DB - zA * DA) * f / kT := by
  have hder1 : HasDerivAt (fun x ↦ (-G) * x / (p * hh)) _ x :=
    ((hasDerivAt_id' _).const_mul (-G)).div_const (p * hh)
  have hder2 : HasDerivAt (fun x ↦ (-G) * (1 - x / hh) / q) _ x :=
    ((((hasDerivAt_id' _).div_const hh).const_sub 1).const_mul (-G)).div_const q
  rw [hder1.deriv, hder2.deriv]
  field_simp
  ring

/-- At the cathode, with the stationary thickness h* inserted, the velocity (DA/kT)(G/(p·h*) + zA·f) of the solder interface equals (f/kT)·DA·DB·(p·zA + q·zB)/(q·DA + p·DB). -/
theorem solder_interface_velocity_at_stationary_thickness (f kT DA DB zA zB p q : ℝ) (hf : 0 < f) (hkT : 0 < kT) (hDA : 0 < DA) (hDB : 0 < DB)
    (hzA : 0 < zA) (hzB : 0 < zB) (hp : 0 < p) (hq : 0 < q) :
    DA / kT * (f * (zB * DB - zA * DA) / (DA / p + DB / q) / p + zA * f) = f / kT * DA * DB * (p * zA + q * zB) / (q * DA + p * DB) := by
  field_simp
  ring

/-- At the cathode, with the stationary thickness h* inserted, the velocity −(DB/kT)(G/(q·h*) − zB·f) of the pad interface equals (f/kT)·DA·DB·(p·zA + q·zB)/(q·DA + p·DB), the same value as for the solder interface. -/
theorem pad_interface_velocity_at_stationary_thickness (f kT DA DB zA zB p q : ℝ) (hf : 0 < f) (hkT : 0 < kT) (hDA : 0 < DA) (hDB : 0 < DB)
    (hzA : 0 < zA) (hzB : 0 < zB) (hp : 0 < p) (hq : 0 < q) :
    (-DB) / kT * (f * (zB * DB - zA * DA) / (DA / p + DB / q) / q - zB * f) = f / kT * DA * DB * (p * zA + q * zB) / (q * DA + p * DB) := by
  field_simp
  ring

/-- The integrand xi(1 + y)/(1 + xi·y) of the anode growth exponent has the derivative xi(1 − xi)/(1 + xi·y)² with respect to the scaled thickness y. -/
theorem anode_exponent_integrand_derivative (y xi : ℝ) (hy : 0 < y) (hxi : 0 < xi) :
    deriv (fun y ↦ xi * (1 + y) / (1 + xi * y)) y = xi * (1 - xi) / (1 + xi * y) ^ 2 := by
  have hder : HasDerivAt (fun y ↦ xi * (1 + y) / (1 + xi * y)) _ y :=
    (((hasDerivAt_id' _).const_add 1).const_mul xi).fun_div (((hasDerivAt_id' _).const_mul xi).const_add 1) (by positivity)
  rw [hder.deriv]
  ring

/-- Where 1 − xi·w ≠ 0, the integrand xi(1 − w)/(1 − xi·w) of the cathode growth exponent has the derivative −xi(1 − xi)/(1 − xi·w)² with respect to the scaled thickness w. -/
theorem cathode_exponent_integrand_derivative (w xi : ℝ) (hw : 0 < w) (hxi : 0 < xi) (hne : 1 - xi * w ≠ 0)
    (hne1 : (1 - xi * w) ^ 2 ≠ 0) :
    deriv (fun w ↦ xi * (1 - w) / (1 - xi * w)) w = (-xi) * (1 - xi) / (1 - xi * w) ^ 2 := by
  have hder : HasDerivAt (fun w ↦ xi * (1 - w) / (1 - xi * w)) _ w :=
    (((hasDerivAt_id' _).const_sub 1).const_mul xi).fun_div (((hasDerivAt_id' _).const_mul xi).const_sub 1) hne
  rw [hder.deriv]
  ring

end GrowthOfAnIntermetallicLayerUnder
